import Mathlib

/-!
# Condensation kinetics and cluster growth in a silanol sol

Identical monomers, each carrying f silanol groups at the start, condense in a well-mixed sol of constant volume. Two groups form one siloxane bridge. Condensation is irreversible, all groups are equally reactive, no bond closes a loop within a cluster, and the number of monomers is taken to infinity.

t is the time and kk the constant rate constant for the loss of groups, so that the concentration a of unreacted groups obeys da/dt = −kk·a². aa is the initial value of a, and asol its value at time t. cc is the concentration of monomer units, bonded or free, so aa = f·cc. th = kk·aa·t is the dimensionless time. Sk is the mean size, in monomers, of the cluster containing a randomly chosen monomer at time t.
-/

open Real

namespace CondensationKineticsAndClusterGrowthIn

/-- The concentration of unreacted groups a(t) = aa/(1 + kk·aa·t) satisfies the second-order rate law da/dt = −kk·a². -/
theorem group_concentration_satisfies_rate_law (t kk aa asol : ℝ) (ht : 0 < t) (hkk : 0 < kk) (haa : 0 < aa)
    (easol : asol = aa / (1 + kk * aa * t)) :
    deriv (fun t ↦ aa / (1 + kk * aa * t)) t = (-kk) * asol ^ 2 := by
  subst easol
  have hder : HasDerivAt (fun t ↦ aa / (1 + kk * aa * t)) _ t :=
    (hasDerivAt_const _ aa).fun_div (((hasDerivAt_id' _).const_mul (kk * aa)).const_add 1) (by positivity)
  rw [hder.deriv]
  field_simp
  ring

/-- When the fraction p = 1/(f − 1) of the groups has reacted, the mean number of monomers per molecule, 1/(1 − f·p/2), equals 2(f − 1)/(f − 2). -/
theorem number_average_at_critical_conversion (f : ℝ) (hf : 0 < f) (hne : 1 - f / (2 * (f - 1)) ≠ 0) (hne1 : 2 * (f - 1) ≠ 0)
    (hne2 : f - 2 ≠ 0) :
    1 / (1 - f / (2 * (f - 1))) = 2 * (f - 1) / (f - 2) := by
  grind

/-- The mean cluster size S(t) = (1 + 2·kk·f·cc·t)/(1 − (f − 2)·kk·f·cc·t) satisfies the growth equation dS/dt = kk·cc·((f − 2)·S + 2)² wherever its denominator is not zero. -/
theorem mean_cluster_size_satisfies_growth_equation (t kk cc f Sk : ℝ) (ht : 0 < t) (hkk : 0 < kk) (hcc : 0 < cc) (hf : 0 < f)
    (hne : 1 - (f - 2) * kk * f * cc * t ≠ 0)
    (eSk : Sk = (1 + 2 * kk * f * cc * t) / (1 - (f - 2) * kk * f * cc * t)) :
    deriv (fun t ↦ (1 + 2 * kk * f * cc * t) / (1 - (f - 2) * kk * f * cc * t)) t = kk * cc * ((f - 2) * Sk + 2) ^ 2 := by
  subst eSk
  have hder : HasDerivAt (fun t ↦ (1 + 2 * kk * f * cc * t) / (1 - (f - 2) * kk * f * cc * t)) _ t :=
    (((hasDerivAt_id' _).const_mul (2 * kk * f * cc)).const_add 1).fun_div (((hasDerivAt_id' _).const_mul ((f - 2) * kk * f * cc)).const_sub 1) hne
  rw [hder.deriv]
  grind

/-- At time zero the formula for the mean cluster size gives 1, a single monomer. -/
theorem mean_cluster_size_initially_one (kk cc f : ℝ) (hkk : 0 < kk) (hcc : 0 < cc) (hf : 0 < f)
    (hne : 1 - (f - 2) * kk * f * cc * 0 ≠ 0) :
    (1 + 2 * kk * f * cc * 0) / (1 - (f - 2) * kk * f * cc * 0) = 1 := by
  ring

/-- With the fraction of reacted groups p = th/(1 + th), the mean cluster size (1 + p)/(1 − (f − 1)·p) becomes (1 + 2·th)/(1 − (f − 2)·th). -/
theorem mean_cluster_size_from_conversion_eq_from_time (th f : ℝ) (hth : 0 < th) (hf : 0 < f) (hne : 1 - (f - 1) * (th / (1 + th)) ≠ 0)
    (hne1 : 1 - (f - 2) * th ≠ 0) :
    (1 + th / (1 + th)) / (1 - (f - 1) * (th / (1 + th))) = (1 + 2 * th) / (1 - (f - 2) * th) := by
  field_simp
  ring

end CondensationKineticsAndClusterGrowthIn
